import Mathlib

/-!
# Optimal regularisation of a phase-grating estimate in Wigner-distribution deconvolution

A coherent probe is scanned over a weak phase grating of known position and pitch, and far-field intensities are recorded. The grating's phase amplitude is estimated by regularised least squares, a Wiener-type form of Wigner-distribution deconvolution.

The symbols, all positive reals, are: fs, the true phase amplitude φ; ets, the transfer efficiency η at the grating frequency; ns, the mean total photon count N; and es, the regularisation parameter ε.

For Poisson-distributed counts and to lowest order in φ, the estimate has mean ηφ/(η + ε) and variance η/(N(η + ε)²). These two expressions are premises, not proved here. The recovered fraction of φ is thus η/(η + ε), and the signal-to-noise ratio, mean divided by standard deviation, is ρ = φ√(Nη). The theorems are algebra and calculus steps in choosing ε to minimise the mean-square error.
-/

open Real

namespace OptimalRegularisationOfAPhaseGrating

/-- The squared bias (ηφ/(η + ε) − φ)² and the variance η/(N(η + ε)²) of the phase estimate add up to the mean-square error (ε²φ² + η/N)/(η + ε)². -/
theorem bias_sq_add_variance_eq_mean_square_error (es ets ns fs : ℝ) (hes : 0 < es) (hets : 0 < ets) (hns : 0 < ns) (hfs : 0 < fs) :
    (ets * fs / (ets + es) - fs) ^ 2 + ets / (ns * (ets + es) ^ 2) = (es ^ 2 * fs ^ 2 + ets / ns) / (ets + es) ^ 2 := by
  field_simp
  ring

/-- The derivative of the mean-square error with respect to the regularisation parameter ε is 2ηφ²(ε − 1/(Nφ²))/(η + ε)³. -/
theorem deriv_mean_square_error_wrt_regularisation (es ets ns fs : ℝ) (hes : 0 < es) (hets : 0 < ets) (hns : 0 < ns) (hfs : 0 < fs) :
    deriv (fun es ↦ (es ^ 2 * fs ^ 2 + ets / ns) / (ets + es) ^ 2) es = 2 * ets * fs ^ 2 * (es - 1 / (ns * fs ^ 2)) / (ets + es) ^ 3 := by
  have hder : HasDerivAt (fun es ↦ (es ^ 2 * fs ^ 2 + ets / ns) / (ets + es) ^ 2) _ es :=
    ((((hasDerivAt_id' _).fun_pow 2).mul_const (fs ^ 2)).add_const (ets / ns)).fun_div (((hasDerivAt_id' _).const_add ets).fun_pow 2) (by positivity)
  rw [hder.deriv]
  field_simp
  ring

/-- At ε = 1/(Nφ²), the recovered fraction η/(η + ε) of the phase amplitude equals ρ²/(1 + ρ²), where ρ² = φ²Nη is the squared signal-to-noise ratio. -/
theorem recovered_fraction_in_terms_of_snr (ets ns fs : ℝ) (hets : 0 < ets) (hns : 0 < ns) (hfs : 0 < fs) :
    ets / (ets + 1 / (ns * fs ^ 2)) = fs ^ 2 * ns * ets / (1 + fs ^ 2 * ns * ets) := by
  field_simp
  ring

end OptimalRegularisationOfAPhaseGrating
